import Mathlib

/-!
# Stevens operator equivalents: recoupling to J and d¹ splittings in a tetragonal field

In a multiplet with orbital, spin and total angular momenta L=Ls, S and J=Js, recoupling to J multiplies the rank-2 Stevens factor by ρ = [6Λ²−3Λ−2L(L+1)J(J+1)]/[J(J+1)(2J−1)(2J+3)], where Λ = [J(J+1)+L(L+1)−S(S+1)]/2.

A d¹ ion is surrounded by four charges −Ze on the ±x, ±y axes at distance sa and two on the ±z axis at distance sb. Its electron, confined closer in than the charges, has coordinates x, y, z, with rr=r², and radial moments m2=⟨r²⟩, m4=⟨r⁴⟩; p40 and p44 are rank-4 harmonic polynomials. Without spin–orbit coupling, and with energies divided by Ze²/(4πε₀), the Hamiltonian is s20·O₂⁰+s40·O₄⁰+s44·O₄⁴, with Stevens operators O. The coefficients, taken as premises, contain the Stevens factors −2/21 (rank 2) and 2/63 (rank 4). The levels are taken as 6·s20+12·s40±12·s44 (B₁g upper sign, B₂g lower), −6·s20+72·s40 (A₁g) and −3·s20−48·s40 (E_g).
-/

open Real

namespace StevensOperatorEquivalentsRecouplingToJ

/-- The rank-2 polynomials 3x² − r² and 3y² − r² of the charge pairs on the x and y axes add up to −(3z² − r²). -/
theorem rank_two_equatorial_sum_eq_neg_axial (x y z rr : ℝ) (err : rr = x ^ 2 + y ^ 2 + z ^ 2) :
    3 * x ^ 2 - rr + (3 * y ^ 2 - rr) = -(3 * z ^ 2 - rr) := by
  subst err
  ring

/-- The rank-4 polynomials of the charge pairs on the x and y axes add up to (3/4)·p40 + (35/4)·p44, where p40 = 35z⁴ − 30z²r² + 3r⁴ and p44 = x⁴ − 6x²y² + y⁴. -/
theorem rank_four_equatorial_sum_decomposition (x y z rr p40 p44 : ℝ) (err : rr = x ^ 2 + y ^ 2 + z ^ 2)
    (ep40 : p40 = 35 * z ^ 4 - 30 * z ^ 2 * rr + 3 * rr ^ 2)
    (ep44 : p44 = x ^ 4 - 6 * x ^ 2 * y ^ 2 + y ^ 4) :
    35 * (x ^ 4 + y ^ 4) - 30 * (x ^ 2 + y ^ 2) * rr + 6 * rr ^ 2 = 3 / 4 * p40 + 35 / 4 * p44 := by
  subst ep44 ep40 err
  ring

end StevensOperatorEquivalentsRecouplingToJ
